import Mathlib

/-!
# Small polaron in CeO₂: relaxation, level and charge sharing

An excess electron in CeO₂ can occupy the 4f shell of a Ce ion and distort the lattice around it. The static energy of one site is taken as lev·f + uc·f²/2 − gc·f·Q + kap·Q²/2. Here f is the 4f occupation, Q the distortion amplitude, lev the coefficient of the term linear in f, uc the curvature in f at fixed Q, gc the linear coupling to the distortion and kap the lattice stiffness. Qm = gc·f/kap is the relaxed distortion at occupation f, Emin the energy there, and ERsym = gc²/(2·kap) the relaxation energy at f = 1. When the electron is shared, m is the number of equivalent sites, with hopping and coupling between sites left out. W is the strength of an added energy W·(f − f²)/2 on each site.
-/

open Real

namespace SmallPolaronInCeoRelaxationLevel

/-- At fixed occupation f, the derivative of the energy with respect to the distortion Q is zero at Qm = gc·f/kap. -/
theorem energy_stationary_at_relaxed_distortion (f uc gc kap lev Qm : ℝ) (hf : 0 < f) (huc : 0 < uc) (hgc : 0 < gc) (hkap : 0 < kap)
    (eQm : Qm = gc * f / kap) :
    deriv (fun Q ↦ lev * f + uc * f ^ 2 / 2 - gc * f * Q + kap * Q ^ 2 / 2) Qm = 0 := by
  subst eQm
  have hder : HasDerivAt (fun Q ↦ lev * f + uc * f ^ 2 / 2 - gc * f * Q + kap * Q ^ 2 / 2) _ (gc * f / kap) :=
    (((hasDerivAt_id' _).const_mul (gc * f)).const_sub (lev * f + uc * f ^ 2 / 2)).fun_add ((((hasDerivAt_id' _).fun_pow 2).const_mul kap).div_const 2)
  rw [hder.deriv]
  grind

/-- With the distortion at Qm, the energy of a site is lev·f + (uc/2 − ERsym)·f². -/
theorem relaxed_energy_as_function_of_occupation (f uc gc kap lev ERsym Qm Emin : ℝ) (hf : 0 < f) (huc : 0 < uc) (hgc : 0 < gc)
    (hkap : 0 < kap) (eERsym : ERsym = gc ^ 2 / (2 * kap)) (eQm : Qm = gc * f / kap)
    (eEmin : Emin = lev * f + uc * f ^ 2 / 2 - gc * f * Qm + kap * Qm ^ 2 / 2) :
    Emin = lev * f + (uc / 2 - ERsym) * f ^ 2 := by
  subst eEmin eQm eERsym
  field_simp
  ring

/-- With the distortion held at gc/(2·kap), half its relaxed value for a filled site, the derivative of the energy with respect to f at f = 1/2 is lev + uc/2 − ERsym. -/
theorem occupation_derivative_at_half_filling_and_half_distortion (uc gc kap lev ERsym : ℝ) (huc : 0 < uc) (hgc : 0 < gc) (hkap : 0 < kap)
    (eERsym : ERsym = gc ^ 2 / (2 * kap)) :
    deriv (fun f ↦ lev * f + uc * f ^ 2 / 2 - gc * f * (gc / (2 * kap)) + kap * (gc / (2 * kap)) ^ 2 / 2) (1 / 2) = lev + uc / 2 - ERsym := by
  subst eERsym
  have hder : HasDerivAt (fun f ↦ lev * f + uc * f ^ 2 / 2 - gc * f * (gc / (2 * kap)) + kap * (gc / (2 * kap)) ^ 2 / 2) _ (1 / 2) :=
    ((((hasDerivAt_id' _).const_mul lev).fun_add ((((hasDerivAt_id' _).fun_pow 2).const_mul uc).div_const 2)).fun_sub (((hasDerivAt_id' _).const_mul gc).mul_const (gc / (2 * kap)))).add_const (kap * (gc / (2 * kap)) ^ 2 / 2)
  rw [hder.deriv]
  ring

/-- The energy of one electron shared equally among m relaxed sites, minus that of one filled relaxed site, is (ERsym − uc/2)·(1 − 1/m). -/
theorem energy_cost_of_equal_sharing (uc gc kap lev m ERsym : ℝ) (huc : 0 < uc) (hgc : 0 < gc) (hkap : 0 < kap) (hm : 0 < m)
    (eERsym : ERsym = gc ^ 2 / (2 * kap)) :
    m * (lev * (1 / m) + uc * (1 / m) ^ 2 / 2 - gc * (1 / m) * (gc * (1 / m) / kap) + kap * (gc * (1 / m) / kap) ^ 2 / 2) - (lev * 1 + uc * 1 ^ 2 / 2 - gc * 1 * (gc * 1 / kap) + kap * (gc * 1 / kap) ^ 2 / 2) = (ERsym - uc / 2) * (1 - 1 / m) := by
  subst eERsym
  field_simp
  ring

/-- Adding W·(f − f²)/2 leaves the energy of a relaxed site with f = 1 unchanged. -/
theorem added_term_keeps_filled_site_energy (uc gc kap W lev : ℝ) (huc : 0 < uc) (hgc : 0 < gc) (hkap : 0 < kap) (hW : 0 < W) :
    lev * 1 + uc * 1 ^ 2 / 2 - gc * 1 * (gc * 1 / kap) + kap * (gc * 1 / kap) ^ 2 / 2 + W * (1 - 1 ^ 2) / 2 = lev * 1 + uc * 1 ^ 2 / 2 - gc * 1 * (gc * 1 / kap) + kap * (gc * 1 / kap) ^ 2 / 2 := by
  ring

/-- With W·(f − f²)/2 added on each site, the energy of one electron shared equally among m relaxed sites, minus that of one filled relaxed site, is (ERsym + W/2 − uc/2)·(1 − 1/m). -/
theorem energy_cost_of_equal_sharing_with_added_term (uc gc kap W lev m ERsym : ℝ) (huc : 0 < uc) (hgc : 0 < gc) (hkap : 0 < kap) (hW : 0 < W)
    (hm : 0 < m) (eERsym : ERsym = gc ^ 2 / (2 * kap)) :
    m * (lev * (1 / m) + uc * (1 / m) ^ 2 / 2 - gc * (1 / m) * (gc * (1 / m) / kap) + kap * (gc * (1 / m) / kap) ^ 2 / 2 + W * (1 / m - (1 / m) ^ 2) / 2) - (lev * 1 + uc * 1 ^ 2 / 2 - gc * 1 * (gc * 1 / kap) + kap * (gc * 1 / kap) ^ 2 / 2 + W * (1 - 1 ^ 2) / 2) = (ERsym + W / 2 - uc / 2) * (1 - 1 / m) := by
  subst eERsym
  field_simp
  ring

end SmallPolaronInCeoRelaxationLevel
